import Mathlib

/-!
# Static output conductance of a self-heated transistor

A field-effect transistor with fixed gate voltage and no gate current carries the drain current Is at drain voltage Vs. Its channel is warmer than the surroundings by the thermal resistance Rs times the power Is·Vs. At the operating point, gs is ∂I/∂V at fixed channel temperature, q is ∂I/∂T at fixed voltage, Ds = 1 − Rs·Vs·q, and y0s is the static slope dI/dV with self-heating.

A model transistor obeys I = G·(1 − b·ϑ), where ϑ is the channel temperature minus a reference temperature, G = A + g0·Vs, and A, g0 and b are positive constants. The surroundings are at u above the reference temperature. Ist is the static current, Iz is its value at u = 0, and gz is the model's ∂I/∂V at fixed channel temperature for u = 0.
-/

open Real

namespace StaticOutputConductanceOfASelf

/-- The static slope of the dissipated power with respect to drain voltage, Is + Vs·y0s, equals the slope at fixed channel temperature, Is + Vs·gs, divided by Ds. -/
theorem static_power_slope_eq_isothermal_power_slope_div (Rs Vs Is gs q Ds y0s : ℝ) (hRs : 0 < Rs) (hVs : 0 < Vs) (hIs : 0 < Is) (hgs : 0 < gs)
    (hne : Ds ≠ 0) (eDs : Ds = 1 - Rs * Vs * q) (ey0s : y0s = (gs + Rs * Is * q) / Ds) :
    Is + Vs * y0s = (Is + Vs * gs) / Ds := by
  subst ey0s eDs
  grind

/-- The closed expression for the static current Ist satisfies the model's current law with the channel at u + Rs·Vs·Ist above the reference temperature. -/
theorem static_current_satisfies_self_heated_law (Rs Vs A g0 b u G Ist : ℝ) (hRs : 0 < Rs) (hVs : 0 < Vs) (hA : 0 < A) (hg0 : 0 < g0)
    (hb : 0 < b) (hu : 0 < u) (eG : G = A + g0 * Vs)
    (eIst : Ist = G * (1 - b * u) / (1 + b * Rs * Vs * G)) :
    Ist = G * (1 - b * (u + Rs * Vs * Ist)) := by
  subst eIst eG
  field_simp
  ring

/-- With the surroundings at the reference temperature, the derivative of the model's static current with respect to drain voltage is (g0 − b·Rs·G²)/(1 + b·Rs·Vs·G)². -/
theorem deriv_static_current_wrt_voltage (Rs Vs A g0 b G : ℝ) (hRs : 0 < Rs) (hVs : 0 < Vs) (hA : 0 < A) (hg0 : 0 < g0)
    (hb : 0 < b) (eG : G = A + g0 * Vs) :
    deriv (fun Vs ↦ (A + g0 * Vs) * (1 - b * 0) / (1 + b * Rs * Vs * (A + g0 * Vs))) Vs = (g0 - b * Rs * G ^ 2) / (1 + b * Rs * Vs * G) ^ 2 := by
  subst eG
  have hder : HasDerivAt (fun Vs ↦ (A + g0 * Vs) * (1 - b * 0) / (1 + b * Rs * Vs * (A + g0 * Vs))) _ Vs :=
    ((((hasDerivAt_id' _).const_mul g0).const_add A).mul_const (1 - b * 0)).fun_div ((((hasDerivAt_id' _).const_mul (b * Rs)).fun_mul (((hasDerivAt_id' _).const_mul g0).const_add A)).const_add 1) (by positivity)
  rw [hder.deriv]
  ring

/-- With the surroundings at the reference temperature, the voltage derivative of the model's static current equals the feedback expression (gs + Rs·Is·q)/(1 − Rs·Vs·q) evaluated with gs = gz, Is = Iz and q = −b·G. -/
theorem model_slope_eq_electrothermal_feedback_formula (Rs Vs A g0 b G Iz gz : ℝ) (hRs : 0 < Rs) (hVs : 0 < Vs) (hA : 0 < A) (hg0 : 0 < g0)
    (hb : 0 < b) (eG : G = A + g0 * Vs)
    (eIz : Iz = (A + g0 * Vs) * (1 - b * 0) / (1 + b * Rs * Vs * (A + g0 * Vs)))
    (egz : gz = g0 / (1 + b * Rs * Vs * G)) :
    deriv (fun Vs ↦ (A + g0 * Vs) * (1 - b * 0) / (1 + b * Rs * Vs * (A + g0 * Vs))) Vs = (gz - Rs * Iz * b * G) / (1 + Rs * Vs * b * G) := by
  subst egz eIz eG
  have hder : HasDerivAt (fun Vs ↦ (A + g0 * Vs) * (1 - b * 0) / (1 + b * Rs * Vs * (A + g0 * Vs))) _ Vs :=
    ((((hasDerivAt_id' _).const_mul g0).const_add A).mul_const (1 - b * 0)).fun_div ((((hasDerivAt_id' _).const_mul (b * Rs)).fun_mul (((hasDerivAt_id' _).const_mul g0).const_add A)).const_add 1) (by positivity)
  rw [hder.deriv]
  field_simp
  ring

/-- At fixed drain voltage, the derivative of the model's static current with respect to the temperature of the surroundings is the coefficient at fixed voltage, −b·G, divided by 1 + Rs·Vs·b·G. -/
theorem deriv_static_current_wrt_surroundings_temperature (Rs Vs A g0 b u G : ℝ) (hRs : 0 < Rs) (hVs : 0 < Vs) (hA : 0 < A) (hg0 : 0 < g0)
    (hb : 0 < b) (hu : 0 < u) (eG : G = A + g0 * Vs) :
    deriv (fun u ↦ (A + g0 * Vs) * (1 - b * u) / (1 + b * Rs * Vs * (A + g0 * Vs))) u = (-b) * G / (1 + Rs * Vs * b * G) := by
  subst eG
  have hder : HasDerivAt (fun u ↦ (A + g0 * Vs) * (1 - b * u) / (1 + b * Rs * Vs * (A + g0 * Vs))) _ u :=
    ((((hasDerivAt_id' _).const_mul b).const_sub 1).const_mul (A + g0 * Vs)).div_const (1 + b * Rs * Vs * (A + g0 * Vs))
  rw [hder.deriv]
  ring

end StaticOutputConductanceOfASelf
